import Mathlib

/-!
# Emptying of a gas pocket through a narrow channel by molecular and viscous flow

An ideal gas at constant temperature escapes from a pocket of fixed volume Vs through a long, narrow channel into a chamber at zero pressure. The flow is quasi-steady, and its molecular and viscous contributions add. At pocket pressure ps the conductance is Cs + al·ps, where Cs is the molecular conductance and al the viscous coefficient. Ps is the initial pressure, ts the time since the start, Es = exp(−Cs·ts/Vs), and bs = al·Ps/Cs the initial ratio of viscous to molecular conductance.

A split step lets viscous flow act alone, then molecular flow alone, each for the same duration. It takes the pressure x to q·x/(1 + g·x), where q is the molecular decay factor exp(−Cs·δ/Vs) and g = al·δ/Vs for duration δ. Where the step is differentiated with respect to its duration, ts denotes that duration.
-/

open Real

namespace EmptyingOfAGasPocketThrough

/-- The pressure Cs·Ps·Es/(Cs + al·Ps·(1 − Es)) satisfies the rate equation for combined molecular and viscous outflow at every positive time. -/
theorem pocket_pressure_satisfies_rate_equation (Cs al Vs Ps ts Es ps : ℝ) (hCs : 0 < Cs) (hal : 0 < al) (hVs : 0 < Vs) (hPs : 0 < Ps)
    (hts : 0 < ts) (hne : Cs + al * Ps * (1 - Es) ≠ 0)
    (hne1 : Cs + al * Ps * (1 - exp ((-Cs) * ts / Vs)) ≠ 0)
    (eEs : Es = exp ((-Cs) * ts / Vs)) (eps : ps = Cs * Ps * Es / (Cs + al * Ps * (1 - Es))) :
    Vs * deriv (fun ts ↦ Cs * Ps * exp ((-Cs) * ts / Vs) / (Cs + al * Ps * (1 - exp ((-Cs) * ts / Vs)))) ts = (-(Cs + al * ps)) * ps := by
  subst eps eEs
  have hder : HasDerivAt (fun ts ↦ Cs * Ps * exp ((-Cs) * ts / Vs) / (Cs + al * Ps * (1 - exp ((-Cs) * ts / Vs)))) _ ts :=
    ((((hasDerivAt_id' _).const_mul (-Cs)).div_const Vs).exp.const_mul (Cs * Ps)).fun_div ((((((hasDerivAt_id' _).const_mul (-Cs)).div_const Vs).exp.const_sub 1).const_mul (al * Ps)).const_add Cs) hne1
  rw [hder.deriv]
  grind

/-- At zero step duration, the derivative of the split-step pressure with respect to the duration is −(Cs·x + al·x²)/Vs. This is the rate of pressure change with both flow contributions acting together. -/
theorem split_step_initial_rate_eq_combined_rate (Cs al Vs x : ℝ) (hCs : 0 < Cs) (hal : 0 < al) (hVs : 0 < Vs) (hx : 0 < x)
    (hne : 1 + al * 0 * x / Vs ≠ 0) :
    deriv (fun ts ↦ exp ((-Cs) * ts / Vs) * x / (1 + al * ts * x / Vs)) 0 = (-(Cs * x + al * x ^ 2)) / Vs := by
  have hder : HasDerivAt (fun ts ↦ exp ((-Cs) * ts / Vs) * x / (1 + al * ts * x / Vs)) _ 0 :=
    ((((hasDerivAt_id' _).const_mul (-Cs)).div_const Vs).exp.mul_const x).fun_div (((((hasDerivAt_id' _).const_mul al).mul_const x).div_const Vs).const_add 1) (by positivity)
  rw [hder.deriv]
  simp
  ring

/-- The derivative of the pressure after a split step with respect to the starting pressure x is q/(1 + g·x)². -/
theorem split_step_deriv_wrt_starting_pressure (x q g : ℝ) (hx : 0 < x) (hq : 0 < q) (hg : 0 < g) :
    deriv (fun x ↦ q * x / (1 + g * x)) x = q / (1 + g * x) ^ 2 := by
  have hder : HasDerivAt (fun x ↦ q * x / (1 + g * x)) _ x :=
    ((hasDerivAt_id' _).const_mul q).fun_div (((hasDerivAt_id' _).const_mul g).const_add 1) (by positivity)
  rw [hder.deriv]
  ring

/-- For the pocket pressure given by the closed formula, the local decay exponent −d ln p/d ln t equals (Cs·ts/Vs)·(1 + bs)/(1 + bs·(1 − Es)). -/
theorem local_decay_exponent_of_pocket_pressure (Cs al Vs Ps ts Es bs ps : ℝ) (hCs : 0 < Cs) (hal : 0 < al) (hVs : 0 < Vs) (hPs : 0 < Ps)
    (hts : 0 < ts) (hne : Cs + al * Ps * (1 - Es) ≠ 0) (hne1 : ps ≠ 0)
    (hne2 : Cs + al * Ps * (1 - exp ((-Cs) * ts / Vs)) ≠ 0) (hne3 : 1 + bs * (1 - Es) ≠ 0)
    (eEs : Es = exp ((-Cs) * ts / Vs)) (ebs : bs = al * Ps / Cs)
    (eps : ps = Cs * Ps * Es / (Cs + al * Ps * (1 - Es))) :
    (-ts) * deriv (fun ts ↦ Cs * Ps * exp ((-Cs) * ts / Vs) / (Cs + al * Ps * (1 - exp ((-Cs) * ts / Vs)))) ts / ps = Cs * ts / Vs * (1 + bs) / (1 + bs * (1 - Es)) := by
  subst eps ebs eEs
  have hder : HasDerivAt (fun ts ↦ Cs * Ps * exp ((-Cs) * ts / Vs) / (Cs + al * Ps * (1 - exp ((-Cs) * ts / Vs)))) _ ts :=
    ((((hasDerivAt_id' _).const_mul (-Cs)).div_const Vs).exp.const_mul (Cs * Ps)).fun_div ((((((hasDerivAt_id' _).const_mul (-Cs)).div_const Vs).exp.const_sub 1).const_mul (al * Ps)).const_add Cs) hne2
  rw [hder.deriv]
  field_simp
  ring

/-- For the pocket pressure given by the closed formula, the throughput into the chamber, −Vs times the time derivative of the pressure, equals Cs·Ps·(1 + bs)·Es/(1 + bs·(1 − Es))². -/
theorem throughput_from_pocket_pressure (Cs al Vs Ps ts Es bs : ℝ) (hCs : 0 < Cs) (hal : 0 < al) (hVs : 0 < Vs) (hPs : 0 < Ps)
    (hts : 0 < ts) (hne : Cs + al * Ps * (1 - exp ((-Cs) * ts / Vs)) ≠ 0)
    (hne1 : (1 + bs * (1 - Es)) ^ 2 ≠ 0) (eEs : Es = exp ((-Cs) * ts / Vs))
    (ebs : bs = al * Ps / Cs) :
    (-Vs) * deriv (fun ts ↦ Cs * Ps * exp ((-Cs) * ts / Vs) / (Cs + al * Ps * (1 - exp ((-Cs) * ts / Vs)))) ts = Cs * Ps * (1 + bs) * Es / (1 + bs * (1 - Es)) ^ 2 := by
  subst ebs eEs
  have hder : HasDerivAt (fun ts ↦ Cs * Ps * exp ((-Cs) * ts / Vs) / (Cs + al * Ps * (1 - exp ((-Cs) * ts / Vs)))) _ ts :=
    ((((hasDerivAt_id' _).const_mul (-Cs)).div_const Vs).exp.const_mul (Cs * Ps)).fun_div ((((((hasDerivAt_id' _).const_mul (-Cs)).div_const Vs).exp.const_sub 1).const_mul (al * Ps)).const_add Cs) hne
  rw [hder.deriv]
  field_simp
  ring

end EmptyingOfAGasPocketThrough
